import Mathlib

/-!
# Elastic storage in the stress decay of a tin film on copper

Intermetallic growth compresses a tin film on copper through a swelling strain e = b√t (b constant, t time), and creep relaxes it. The stress σ obeys (dσ/dt)/M + Aσⁿ = de/dt, with M the combined biaxial modulus, A the creep coefficient and n the creep exponent. Dropping the elastic term gives the quasi-steady stress σ₀ ∝ t^(−1/(2n)).

The variable z = σ₀/(Me) is the elastic strain at σ₀ divided by the swelling strain. To first order in z, the slope −d(ln σ)/d(ln t) is [1+(n+1)z/n²]/(2n). Equating it to 1/(2n′) defines the apparent creep exponent n′.

For n = 5, y = 2z/25 is the relative excess of a trial upper bound σ₀(1+y) over σ₀. Substituting this curve into the stress equation leaves the residual (5/2)y(1−3y+4y²)+5y⁴+y⁵, in units of de/dt. The slope and the residual are taken as given.
-/

open Real

namespace ElasticStorageInTheStressDecay

/-- For n > 0, the apparent creep exponent n/(1 + (n+1)z/n²) has derivative −(n+1)/n with respect to the strain ratio z at z = 0. -/
theorem apparent_creep_exponent_first_order_coefficient (n : ℝ) (hn : 0 < n) (hne : 1 + (n + 1) * 0 / n ^ 2 ≠ 0) :
    deriv (fun z ↦ n / (1 + (n + 1) * z / n ^ 2)) 0 = (-(n + 1)) / n := by
  have hder : HasDerivAt (fun z ↦ n / (1 + (n + 1) * z / n ^ 2)) _ 0 :=
    (hasDerivAt_const _ n).fun_div ((((hasDerivAt_id' _).const_mul (n + 1)).div_const (n ^ 2)).const_add 1) (by positivity)
  rw [hder.deriv]
  field_simp
  ring

/-- For y > 0, the quadratic factor 1 − 3y + 4y² in the residual of the trial upper bound on the stress equals 4(y − 3/8)² + 7/16. -/
theorem trial_bound_residual_quadratic_completed_square (y : ℝ) (hy : 0 < y) :
    1 - 3 * y + 4 * y ^ 2 = 4 * (y - 3 / 8) ^ 2 + 7 / 16 := by
  ring

end ElasticStorageInTheStressDecay
